import Mathlib

/-!
# Antiferroelectric phase boundary: susceptibility slopes at the cusp and energy factorisation at the jump

An antiferroelectric film with sublattice polarisations P₁, P₂ in an internal field E has free energy density F = Σᵢ(aPᵢ²/2 + bPᵢ⁴/4 + cPᵢ⁶/6) + gP₁P₂ − E(P₁+P₂), with coupling g > 0 and control parameter a (written x in the theorems). At zero field P₁ = −P₂, and s = P₁² minimises the energy density per sublattice h = (a−g)s/2 + bs²/4 + cs³/6. The susceptibility is χ = d(P₁+P₂)/dE at E→0.

For b > 0 and c = 0, the transition is continuous. The branches χ = 2/(g+a) (paraelectric, a > g) and χ = 1/(2g−a) (antiferroelectric, a < g) are taken as given; slopeP and slopeA are their respective derivatives dχ/da at a = g.

For b = −B with B, c > 0, ts = 3B²/(16c) is the value of a−g at which the two phases have equal energy.
-/

open Real

namespace AntiferroelectricPhaseBoundarySusceptibilitySlopesAt

/-- The paraelectric susceptibility 2/(g+a) has derivative −1/(2g²) with respect to a at the continuous boundary a = g. -/
theorem paraelectric_susceptibility_slope_at_continuous_boundary (g slopeP : ℝ) (hg : 0 < g) (eslopeP : slopeP = deriv (fun x ↦ 2 / (g + x)) g) :
    slopeP = (-1) / (2 * g ^ 2) := by
  subst eslopeP
  have hder : HasDerivAt (fun x ↦ 2 / (g + x)) _ g :=
    (hasDerivAt_const _ 2).fun_div ((hasDerivAt_id' _).const_add g) (by positivity)
  rw [hder.deriv]
  ring

/-- The antiferroelectric susceptibility 1/(2g−a) has derivative 1/g² with respect to a at the continuous boundary a = g. -/
theorem antiferroelectric_susceptibility_slope_at_continuous_boundary (g slopeA : ℝ) (hg : 0 < g) (hne : 2 * g - g ≠ 0)
    (eslopeA : slopeA = deriv (fun x ↦ 1 / (2 * g - x)) g) :
    slopeA = 1 / g ^ 2 := by
  subst eslopeA
  have hder : HasDerivAt (fun x ↦ 1 / (2 * g - x)) _ g :=
    (hasDerivAt_const _ 1).fun_div ((hasDerivAt_id' _).const_sub (2 * g)) (by positivity)
  rw [hder.deriv]
  ring

/-- For b = −B and a − g = ts = 3B²/(16c), with B, c and s positive, the energy density per sublattice h = ts·s/2 − Bs²/4 + cs³/6 equals (cs/6)(s − 3B/(4c))². -/
theorem sublattice_energy_factorises_at_equal_energy_boundary (B c s ts : ℝ) (hB : 0 < B) (hc : 0 < c) (hs : 0 < s) (ets : ts = 3 * B ^ 2 / (16 * c)) :
    ts * s / 2 - B * s ^ 2 / 4 + c * s ^ 3 / 6 = c * s / 6 * (s - 3 * B / (4 * c)) ^ 2 := by
  subst ets
  field_simp
  ring

end AntiferroelectricPhaseBoundarySusceptibilitySlopesAt
